import Mathlib

/-!
# Breit levels of the n = 2 shell and the Barker–Glover formula

An electron (mass m1) and a point nucleus (mass m2, charge Ze) obey the Breit Hamiltonian, treated to first order without radiative or hyperfine terms; ħ = c = 1, a = Zα. Set M = m1+m2, mu = m1·m2/M, eta = mu/M, x = mu/m2; y and etay also denote x and eta.

The n = 2 energies are M − mu·a²/8 + mu·a⁴·ε. The coefficient ε is called epsS, epsP1, epsP3 for 2S₁/₂, 2P₁/₂, 2P₃/₂ in closed form; eSy, eP1y for 2S₁/₂, 2P₁/₂ as weighted sums of given expectation values; and GP1a4, GP3a4 for 2P₁/₂, 2P₃/₂ from the Barker–Glover formula's expansion, taken as given. That formula's last term is pre·[1/(j+½) − 1/(l+½)]·(1−δₗ₀), with pre = a⁴·mu³/(16·m2²). For 2S, delS is ⟨πδ³(r)⟩ with r in units of 1/(mu·a), and DarN is the nuclear Darwin energy.
-/

open Real

namespace BreitLevelsOfTheNShell

/-- The ratio eta of reduced to total mass equals x(1 − x). -/
theorem eta_eq_x_mul_one_sub_x (m1 m2 M mu eta x : ℝ) (hm1 : 0 < m1) (hm2 : 0 < m2) (eM : M = m1 + m2)
    (emu : mu = m1 * m2 / M) (eeta : eta = mu / M) (ex : x = mu / m2) :
    eta = x * (1 - x) := by
  subst ex eeta emu eM
  field_simp
  ring

/-- The ratio of the reduced mass to the electron mass equals 1 − x. -/
theorem reduced_mass_over_electron_mass (m1 m2 M mu x : ℝ) (hm1 : 0 < m1) (hm2 : 0 < m2) (eM : M = m1 + m2)
    (emu : mu = m1 * m2 / M) (ex : x = mu / m2) :
    mu / m1 = 1 - x := by
  subst ex emu eM
  field_simp
  ring

/-- The mass factor mu³(1/m1³ + 1/m2³) of the p⁴ kinetic term equals 1 − 3·eta. -/
theorem kinetic_mass_factor (m1 m2 M mu eta : ℝ) (hm1 : 0 < m1) (hm2 : 0 < m2) (eM : M = m1 + m2)
    (emu : mu = m1 * m2 / M) (eeta : eta = mu / M) :
    mu ^ 3 * (1 / m1 ^ 3 + 1 / m2 ^ 3) = 1 - 3 * eta := by
  subst eeta emu eM
  field_simp
  ring

/-- The mass factor mu²(1/m1² + 1/m2²) of the electron and nuclear Darwin terms together equals 1 − 2·eta. -/
theorem darwin_mass_factor (m1 m2 M mu eta : ℝ) (hm1 : 0 < m1) (hm2 : 0 < m2) (eM : M = m1 + m2)
    (emu : mu = m1 * m2 / M) (eeta : eta = mu / M) :
    mu ^ 2 * (1 / m1 ^ 2 + 1 / m2 ^ 2) = 1 - 2 * eta := by
  subst eeta emu eM
  field_simp
  ring

/-- The mass factor mu²/(m1·m2) of the orbit–orbit term equals eta. -/
theorem orbit_orbit_mass_factor (m1 m2 M mu eta : ℝ) (hm1 : 0 < m1) (hm2 : 0 < m2) (eM : M = m1 + m2)
    (emu : mu = m1 * m2 / M) (eeta : eta = mu / M) :
    mu ^ 2 / (m1 * m2) = eta := by
  subst eeta emu eM
  field_simp

/-- The mass factor mu²[1/(2·m1²) + 1/(m1·m2)] of the spin–orbit term equals (1 − x²)/2. -/
theorem spin_orbit_mass_factor (m1 m2 M mu x : ℝ) (hm1 : 0 < m1) (hm2 : 0 < m2) (eM : M = m1 + m2)
    (emu : mu = m1 * m2 / M) (ex : x = mu / m2) :
    mu ^ 2 * (1 / (2 * m1 ^ 2) + 1 / (m1 * m2)) = (1 - x ^ 2) / 2 := by
  subst ex emu eM
  field_simp
  ring

/-- The kinetic, Darwin and orbit–orbit contributions to ε for 2S₁/₂ add up to the Dirac value −5/128 plus the recoil shift −etay/128. -/
theorem s_half_coefficient_eq_dirac_plus_recoil (y etay eSy : ℝ) (hy : 0 < y) (eetay : etay = y * (1 - y))
    (eeSy : eSy = (-(1 - 3 * etay)) * (13 / 16) / 8 + (1 - 2 * etay) * (1 / 8) / 2 - etay * (3 / 8) / 2) :
    eSy + 5 / 128 = (-etay) / 128 := by
  subst eeSy eetay
  ring

/-- The coefficient ε formed from the 2P₁/₂ expectation values exceeds the one formed from the 2S₁/₂ expectation values by y²/48. -/
theorem p_half_minus_s_half_coefficient (y etay eP1y eSy : ℝ) (hy : 0 < y) (eetay : etay = y * (1 - y))
    (eeP1y : eP1y = (-(1 - 3 * etay)) * (7 / 48) / 8 - etay * (1 / 8) / 2 - (1 - y ^ 2) * (1 / 24) / 2)
    (eeSy : eSy = (-(1 - 3 * etay)) * (13 / 16) / 8 + (1 - 2 * etay) * (1 / 8) / 2 - etay * (3 / 8) / 2) :
    eP1y - eSy = y ^ 2 / 48 := by
  subst eeSy eeP1y eetay
  ring

/-- For 2P₁/₂, the coefficient of mu·a⁴ from the expanded Barker–Glover formula equals the Breit coefficient −5/128 − eta/128 + x²/48. -/
theorem barker_glover_coefficient_matches_p_half (m1 m2 M mu eta x GP1a4 epsP1 : ℝ) (hm1 : 0 < m1) (hm2 : 0 < m2) (eM : M = m1 + m2)
    (emu : mu = m1 * m2 / M) (eeta : eta = mu / M) (ex : x = mu / m2)
    (eGP1a4 : GP1a4 = (-(1 - 3 / 8)) / 16 - eta * (1 / 8) ^ 2 / 2 + x ^ 2 * (1 - 1 / (1 + 1 / 2)) / (2 * 2 ^ 3))
    (eepsP1 : epsP1 = (-5) / 128 - eta / 128 + x ^ 2 / 48) :
    GP1a4 = epsP1 := by
  subst eepsP1 eGP1a4 ex eeta emu eM
  ring

/-- For 2P₃/₂, the coefficient of mu·a⁴ from the expanded Barker–Glover formula equals the Breit coefficient −1/128 − eta/128 − x²/96. -/
theorem barker_glover_coefficient_matches_p_three_halves (m1 m2 M mu eta x GP3a4 epsP3 : ℝ) (hm1 : 0 < m1) (hm2 : 0 < m2) (eM : M = m1 + m2)
    (emu : mu = m1 * m2 / M) (eeta : eta = mu / M) (ex : x = mu / m2)
    (eGP3a4 : GP3a4 = (-(1 / 2 - 3 / 8)) / 16 - eta * (1 / 8) ^ 2 / 2 + x ^ 2 * (1 / 2 - 1 / (1 + 1 / 2)) / (2 * 2 ^ 3))
    (eepsP3 : epsP3 = (-1) / 128 - eta / 128 - x ^ 2 / 96) :
    GP3a4 = epsP3 := by
  subst eepsP3 eGP3a4 ex eeta emu eM
  ring

/-- For 2S₁/₂, the last Barker–Glover term with the factor 1 − δₗ₀ omitted equals minus the nuclear Darwin energy. -/
theorem last_term_without_delta_eq_neg_nuclear_darwin (m1 m2 a delS M mu DarN pre : ℝ) (hm1 : 0 < m1) (hm2 : 0 < m2) (ha : 0 < a)
    (edelS : delS = ((1 - 0 / 2) * exp ((-0) / 2) / √2) ^ 2 / 4) (eM : M = m1 + m2)
    (emu : mu = m1 * m2 / M) (eDarN : DarN = a / 2 * (mu * a) ^ 3 * delS / m2 ^ 2)
    (epre : pre = a ^ 4 * mu ^ 3 / (2 * 2 ^ 3 * m2 ^ 2)) :
    pre * (1 - 1 / (1 / 2)) = -DarN := by
  subst epre eDarN emu eM edelS
  simp
  ring

/-- The splitting E(2P₁/₂) − E(2S₁/₂) of this model divided by a⁴, namely mu·(epsP1 − epsS), equals mu³/(48·m2²). -/
theorem p_half_s_half_splitting_in_masses (m1 m2 M mu eta x epsP1 epsS : ℝ) (hm1 : 0 < m1) (hm2 : 0 < m2) (eM : M = m1 + m2)
    (emu : mu = m1 * m2 / M) (eeta : eta = mu / M) (ex : x = mu / m2)
    (eepsP1 : epsP1 = (-5) / 128 - eta / 128 + x ^ 2 / 48)
    (eepsS : epsS = (-5) / 128 - eta / 128) :
    mu * (epsP1 - epsS) = mu ^ 3 / (48 * m2 ^ 2) := by
  subst eepsS eepsP1 ex eeta emu eM
  ring

end BreitLevelsOfTheNShell
